import Mathlib

/-!
# Capacitance of an oxide stack with a depleted gate

A planar stack consists of a uniformly doped n-type semiconductor gate, an oxide and an ideal metal counter-electrode. The gate is treated in the depletion approximation with fully ionised donors, and the oxide and its interface with the gate hold no charge. Charges and capacitances are per unit area. The gate charge is d, the oxide capacitance is c, and k is the product of the elementary charge, the gate permittivity and the net donor density. The voltage across the stack, measured from flat band, is v. It is the sum of the oxide drop d/c and the gate drop d²/(2k). The capacitance of the stack is the derivative of the gate charge with respect to v, and its inverse, written through the charge, is 1/c + d/k.
-/

open Real

namespace CapacitanceOfAnOxideStackWith

/-- The gate charge as a function of voltage, k/c · (√(1 + 2c²v/k) − 1), has the derivative c/√(1 + 2c²v/k) with respect to v at every positive voltage. This derivative is the capacitance of the stack. -/
theorem deriv_gate_charge_wrt_voltage (c k v : ℝ) (hc : 0 < c) (hk : 0 < k) (hv : 0 < v) :
    deriv (fun v ↦ k / c * (√(1 + 2 * c ^ 2 * v / k) - 1)) v = c / √(1 + 2 * c ^ 2 * v / k) := by
  have hder : HasDerivAt (fun v ↦ k / c * (√(1 + 2 * c ^ 2 * v / k) - 1)) _ v :=
    ((((((hasDerivAt_id' _).const_mul (2 * c ^ 2)).div_const k).const_add 1).sqrt (by positivity)).sub_const 1).const_mul (k / c)
  rw [hder.deriv]
  field_simp

/-- The square of the inverse stack capacitance 1/c + d/k equals the square of the inverse oxide capacitance plus 2/k times the voltage d/c + d²/(2k). -/
theorem inv_capacitance_sq_eq_oxide_term_add_voltage_term (d c k : ℝ) (hd : 0 < d) (hc : 0 < c) (hk : 0 < k) :
    (1 / c + d / k) ^ 2 = 1 / c ^ 2 + 2 * (d / c + d ^ 2 / (2 * k)) / k := by
  ring

end CapacitanceOfAnOxideStackWith
